import Mathlib

/-!
# Entropy per spin in the adiabatic demagnetisation of dipolar-coupled spins ½

N spins ½ with gyromagnetic ratio γ and dipolar couplings on a rigid cubic lattice are demagnetised isentropically in the rotating frame. They have a traceless Hamiltonian H, a single inverse spin temperature β and partition function Z. The entropy per spin, in units of k_B, is s = (ln Z − β ∂ln Z/∂β)/N.

In the first theorem, y is β, and k2 and k3 are the moments κ₂ and κ₃, defined by Nκₙ = Tr Hⁿ/Tr 1. The high-temperature expansion (ln Z)/N = ln 2 + β²κ₂/2 − β³κ₃/6 + … is taken as given.

In the second, y is x = γħB₀/(2k_BT_L) for the initial free spins in the field B₀ at lattice temperature T_L. There (ln Z)/N = ln(2 cosh x) and β ∂/∂β = x ∂/∂x. Derivatives are with respect to y, and log is the natural logarithm.
-/

open Real

namespace EntropyPerSpinInTheAdiabatic

/-- For κ₂ > 0, the terms f(β) = β²κ₂/2 − β³κ₃/6 of (ln Z)/N contribute f − β df/dβ = −β²κ₂/2 + β³κ₃/3 to the entropy per spin. -/
theorem entropy_terms_to_third_order_in_inverse_temperature (y k3 k2 : ℝ) (hk2 : 0 < k2) :
    y ^ 2 * k2 / 2 - y ^ 3 * k3 / 6 - y * deriv (fun y ↦ y ^ 2 * k2 / 2 - y ^ 3 * k3 / 6) y = (-y ^ 2) * k2 / 2 + y ^ 3 * k3 / 3 := by
  have hder : HasDerivAt (fun y ↦ y ^ 2 * k2 / 2 - y ^ 3 * k3 / 6) _ y :=
    ((((hasDerivAt_id' _).fun_pow 2).mul_const k2).div_const 2).fun_sub ((((hasDerivAt_id' _).fun_pow 3).mul_const k3).div_const 6)
  rw [hder.deriv]
  ring

/-- For a free spin ½ with log partition function ln(2 cosh x), the entropy ln(2 cosh x) − x d[ln(2 cosh x)]/dx equals ln(2 cosh x) − x tanh x. -/
theorem free_spin_entropy_from_log_partition_function (y : ℝ) :
    log (2 * cosh y) - y * deriv (fun y ↦ log (2 * cosh y)) y = log (2 * cosh y) - y * tanh y := by
  have hder : HasDerivAt (fun y ↦ log (2 * cosh y)) _ y :=
    ((hasDerivAt_id' _).cosh.const_mul 2).log (by positivity)
  rw [hder.deriv]
  rw [Real.tanh_eq_sinh_div_cosh]
  field_simp

end EntropyPerSpinInTheAdiabatic
